import Mathlib

/-!
# Dipole–dipole screening and intensity transfer in adsorbed layers

Adsorbed molecules are point dipoles, polarizable along the surface normal, on a plane lattice above a perfect conductor. A uniform field of frequency ω drives them. Us is the dipole lattice sum, including the neighbours' images. A molecule of frequency ω₀ has polarizability volume α = ae+av·y, with electronic part ae, vibrational part av and undamped resonance factor y = ω₀²/(ω₀²−ω²). The effective polarizability per site is α/(1+Us·α), and ss = 1+ae·Us.

Randomly occupied layers are treated in mean field. With a fraction th of sites filled, the band intensity is proportional to th/(1+th·ae·Us)². For two species sharing ae, av and damping, filling the lattice with fractions cᵢ and squared single-molecule frequencies λ₁ < λ₂, put wᵢ = cᵢλᵢ. The asymmetry is eta = (w₂−w₁)/(w₁+w₂) and the coupling is tt = (av·Us/ss)(w₁+w₂)/(λ₂−λ₁). The upper mode's share of the intensity is f₊ = [1+(eta+tt)/√(1+2·eta·tt+tt²)]/2.
-/

open Real

namespace DipoleDipoleScreeningAndIntensityTransfer

/-- For positive y, ae, av and Us, the effective polarizability α/(1+Us·α) is the sum of the screened electronic background ae/ss and the vibrational term (av/ss²)·y/(1+κ·y), where κ = av·Us/ss. -/
theorem effective_polarizability_splits_into_electronic_and_vibrational_parts (y ae av Us ss : ℝ) (hy : 0 < y) (hae : 0 < ae) (hav : 0 < av) (hUs : 0 < Us)
    (ess : ss = 1 + ae * Us) :
    (ae + av * y) / (1 + Us * (ae + av * y)) = ae / ss + av / ss ^ 2 * y / (1 + av * Us / ss * y) := by
  subst ess
  field_simp
  ring

/-- For positive ae, Us and coverage th, the logarithmic derivative of the intensity factor th/(1+th·ae·Us)² with respect to ln th equals (1−th·ae·Us)/(1+th·ae·Us). -/
theorem log_derivative_of_intensity_with_coverage (ae Us th : ℝ) (hae : 0 < ae) (hUs : 0 < Us) (hth : 0 < th) :
    th * deriv (fun th ↦ log (th / (1 + th * ae * Us) ^ 2)) th = (1 - th * ae * Us) / (1 + th * ae * Us) := by
  have hder : HasDerivAt (fun th ↦ log (th / (1 + th * ae * Us) ^ 2)) _ th :=
    ((hasDerivAt_id' _).fun_div (((((hasDerivAt_id' _).mul_const ae).mul_const Us).const_add 1).fun_pow 2) (by positivity)).log (by positivity)
  rw [hder.deriv]
  field_simp
  ring

/-- For positive coupling tt and fixed positive asymmetry eta, the derivative of the upper mode's intensity share f₊ with respect to tt is (1−eta²)/[2(1+2·eta·tt+tt²)^(3/2)]. -/
theorem derivative_of_upper_mode_share_with_coupling (tt eta : ℝ) (htt : 0 < tt) (heta : 0 < eta) :
    deriv (fun tt ↦ (1 + (eta + tt) / √(1 + 2 * eta * tt + tt ^ 2)) / 2) tt = (1 - eta ^ 2) / (2 * (√(1 + 2 * eta * tt + tt ^ 2)) ^ 3) := by
  have hder : HasDerivAt (fun tt ↦ (1 + (eta + tt) / √(1 + 2 * eta * tt + tt ^ 2)) / 2) _ tt :=
    ((((hasDerivAt_id' _).const_add eta).fun_div (((((hasDerivAt_id' _).const_mul (2 * eta)).const_add 1).fun_add ((hasDerivAt_id' _).fun_pow 2)).sqrt (by positivity)) (by positivity)).const_add 1).div_const 2
  rw [hder.deriv]
  field_simp
  rw [Real.sq_sqrt (by positivity)]
  ring

end DipoleDipoleScreeningAndIntensityTransfer
